import Mathlib

/-!
# Trace retention factors and the mass-action law in ion exchange

Trace analyte ions A of charge magnitude x displace eluent ions E of charge magnitude y from an ion exchanger: y A + x Ē ⇌ y Ā + x E, where bars mark bound ions, counted per volume of mobile phase. Exchange is at equilibrium, the solution is ideal and the bound ions form an ideal mixture. Ks is the equilibrium constant of this exchange for the charges in question, qs the exchange capacity in moles of charge per volume of mobile phase, and es the eluent-ion concentration in the mobile phase. In the trace limit the bound eluent concentration is qs/y. With the retention factor k = Ā/A, the mass-action law then reads kʸ · esˣ / (qs/y)ˣ = Ks.
-/

open Real

namespace TraceRetentionFactorsAndTheMass

/-- For a divalent trace analyte and a monovalent eluent, the retention factor k = Ks · qs² / es² satisfies the mass-action law k · es² / qs² = Ks. -/
theorem mass_action_divalent_analyte_monovalent_eluent (Ks qs es : ℝ) (hKs : 0 < Ks) (hqs : 0 < qs) (hes : 0 < es) :
    Ks * (qs / 1) ^ 2 * (1 / es ^ 2) * es ^ 2 / (qs / 1) ^ 2 = Ks := by
  field_simp

/-- For a monovalent trace analyte and a divalent eluent, the retention factor k = √Ks · √(qs/2) / √es satisfies the mass-action law k² · es / (qs/2) = Ks. -/
theorem mass_action_monovalent_analyte_divalent_eluent (Ks qs es : ℝ) (hKs : 0 < Ks) (hqs : 0 < qs) (hes : 0 < es) :
    (√Ks * √(qs / 2) * (1 / √es)) ^ 2 * es / (qs / 2) = Ks := by
  grind

end TraceRetentionFactorsAndTheMass
